import Mathlib

/-!
# Relative sensitivities of the logarithm of a curvature ratio

A free plate is heated instantaneously and uniformly at one face and loses no heat. It bends elastically, and its curvature decays as the temperature evens out across the thickness. p1 and p2 are the curvatures at an earlier and a later time, both late enough that only the slowest-decaying term of the curvature is kept. The thermal diffusivity inferred from them is then proportional to the natural logarithm of their ratio, log (p1 / p2), at given thickness and times. The relative sensitivity of this logarithm to a curvature is that curvature times the derivative of log (log (p1 / p2)) with respect to it, with the other curvature held fixed.
-/

open Real

namespace RelativeSensitivitiesOfTheLogarithmOf

/-- The relative sensitivity of the logarithm of the curvature ratio to the earlier curvature is the reciprocal of that logarithm. -/
theorem log_curvature_ratio_relative_sensitivity_to_earlier_curvature (p1 p2 : ℝ) (hp1 : 0 < p1) (hp2 : 0 < p2) (hne : log (p1 / p2) ≠ 0) :
    p1 * deriv (fun p1 ↦ log (log (p1 / p2))) p1 = 1 / log (p1 / p2) := by
  have hder : HasDerivAt (fun p1 ↦ log (log (p1 / p2))) _ p1 :=
    (((hasDerivAt_id' _).div_const p2).log (by positivity)).log hne
  rw [hder.deriv]
  field_simp

/-- The relative sensitivity of the logarithm of the curvature ratio to the later curvature is minus the reciprocal of that logarithm. -/
theorem log_curvature_ratio_relative_sensitivity_to_later_curvature (p1 p2 : ℝ) (hp1 : 0 < p1) (hp2 : 0 < p2) (hne : log (p1 / p2) ≠ 0) :
    p2 * deriv (fun p2 ↦ log (log (p1 / p2))) p2 = (-1) / log (p1 / p2) := by
  have hder : HasDerivAt (fun p2 ↦ log (log (p1 / p2))) _ p2 :=
    (((hasDerivAt_const _ p1).fun_div (hasDerivAt_id' _) (by positivity)).log (by positivity)).log hne
  rw [hder.deriv]
  field_simp
  ring

end RelativeSensitivitiesOfTheLogarithmOf
